import Mathlib

/-!
# Acoustic plasmon of graphene near a metal

A doped graphene sheet at z = 0 has vacuum above it and a spacer of relative permittivity er below it, which ends at a perfect conductor at z = −d. Potential and density vary along the sheet with wave number q. The electrons have band energy ħvk near each Dirac point, with Dirac velocity v; hv stands for ħv, g for the spin and valley degeneracy, and EF for the Fermi energy measured from the Dirac point.

The plasmon velocity is taken from the intraband random phase approximation at zero temperature, for qd → 0 and q much smaller than the Fermi wave number. A is the density of states at the Fermi level times the interaction e²d/(ε₀·er). The squared plasmon velocity is then v²(1 + A)²/(1 + 2A); the local response, expanded for vq ≪ ω, gives v²A/2 instead.
-/

open Real

namespace AcousticPlasmonOfGrapheneNearA

/-- For the potential exp(−qz) in the vacuum and sinh(q(z + d))/sinh(qd) in the spacer, the jump of the normal displacement at the sheet, divided by ε₀, is q(1 + er·coth(qd)). -/
theorem displacement_jump_at_sheet (q d er : ℝ) (hq : 0 < q) (hd : 0 < d) (her : 0 < er) :
    er * deriv (fun z ↦ sinh (q * (z + d)) / sinh (q * d)) 0 - deriv (fun z ↦ exp ((-q) * z)) 0 = q * (1 + er * cosh (q * d) / sinh (q * d)) := by
  have hder1 : HasDerivAt (fun z ↦ sinh (q * (z + d)) / sinh (q * d)) _ 0 :=
    (((hasDerivAt_id' _).add_const d).const_mul q).sinh.div_const (sinh (q * d))
  have hder2 : HasDerivAt (fun z ↦ exp ((-q) * z)) _ 0 :=
    ((hasDerivAt_id' _).const_mul (-q)).exp
  rw [hder1.deriv, hder2.deriv]
  simp
  ring

/-- The derivative of the electron density g(EF/ħv)²/(4π) with respect to the Fermi energy is g(EF/ħv)/(2πħv), the density of states at the Fermi level. -/
theorem density_of_states_from_electron_density (g EF hv : ℝ) (hg : 0 < g) (hEF : 0 < EF) (hhv : 0 < hv) :
    deriv (fun EF ↦ g * (EF / hv) ^ 2 / (4 * π)) EF = g * (EF / hv) / (2 * π * hv) := by
  have hder : HasDerivAt (fun EF ↦ g * (EF / hv) ^ 2 / (4 * π)) _ EF :=
    ((((hasDerivAt_id' _).div_const hv).fun_pow 2).const_mul g).div_const (4 * π)
  rw [hder.deriv]
  ring

/-- In units of v², the squared plasmon velocity exceeds the squared Dirac velocity by A²/(1 + 2A). -/
theorem squared_plasmon_velocity_excess_over_dirac (A : ℝ) (hA : 0 < A) :
    (1 + A) ^ 2 / (1 + 2 * A) - 1 = A ^ 2 / (1 + 2 * A) := by
  field_simp
  ring

/-- In units of v², the squared plasmon velocity exceeds the squared velocity from the local response by (2 + 3A)/(2(1 + 2A)). -/
theorem squared_plasmon_velocity_excess_over_local (A : ℝ) (hA : 0 < A) :
    (1 + A) ^ 2 / (1 + 2 * A) - A / 2 = (2 + 3 * A) / (2 * (1 + 2 * A)) := by
  field_simp
  ring

end AcousticPlasmonOfGrapheneNearA
